import Mathlib

/-!
# Moments of the energy step in collisional energy transfer with an exponential equilibrium distribution

A dilute reactant changes its internal energy x through independent bath-gas collisions that obey detailed balance and have the energy-independent frequency om. Near the reaction threshold the equilibrium distribution is taken as exponential, f = fs·exp(−x/th), with constant prefactor fs and decay energy th (θ).

The following relations are taken as given. For small steps, the energy diffuses with coefficient D = om·ms/2, where ms is the mean square step ⟨ΔE²⟩, assumed constant. The mean step, positive for energy gain, is then ⟨ΔE⟩ = (d(Df)/dx)/(om·f).

For finite steps, the collision kernel decays exponentially with step size, with mean downward step size al (α) and mean upward step size γ. Detailed balance requires 1/γ = 1/α + 1/θ, and the moments are ⟨ΔE⟩ = γ − α and ⟨ΔE²⟩ = 2(α³ + γ³)/(α + γ). The theorems write γ as al/(1 + al/th).
-/

open Real

namespace MomentsOfTheEnergyStepIn

/-- For constant D = ω⟨ΔE²⟩/2 and an exponential equilibrium distribution f with decay energy θ, the diffusion-limit mean step (d(Df)/dx)/(ωf) equals −⟨ΔE²⟩/(2θ). Here ω is the collision frequency om. -/
theorem diffusion_mean_step_for_exponential_distribution (x th fs om ms : ℝ) (hx : 0 < x) (hth : 0 < th) (hfs : 0 < fs) (hom : 0 < om)
    (hms : 0 < ms) :
    deriv (fun x ↦ om * ms / 2 * fs * exp ((-x) / th)) x / (om * fs * exp ((-x) / th)) = (-ms) / (2 * th) := by
  have hder : HasDerivAt (fun x ↦ om * ms / 2 * fs * exp ((-x) / th)) _ x :=
    ((hasDerivAt_id' _).fun_neg.div_const th).exp.const_mul (om * ms / 2 * fs)
  rw [hder.deriv]
  field_simp

/-- The mean upward step size γ = α/(1 + α/θ) satisfies the detailed-balance condition of the exponential kernel, 1/γ = 1/α + 1/θ. -/
theorem upward_step_satisfies_detailed_balance_condition (al th : ℝ) (hal : 0 < al) (hth : 0 < th) :
    1 / (al / (1 + al / th)) = 1 / al + 1 / th := by
  field_simp

/-- With γ = α/(1 + α/θ), the mean step γ − α of the exponential kernel equals −γ²(1 + α/θ)/θ. -/
theorem exponential_kernel_mean_step (al th : ℝ) (hal : 0 < al) (hth : 0 < th) :
    al / (1 + al / th) - al = (-(al / (1 + al / th)) ^ 2) * (1 + al / th) / th := by
  field_simp
  ring

/-- With γ = α/(1 + α/θ), the mean square step 2(α³ + γ³)/(α + γ) of the exponential kernel equals 2γ²(1 + α/θ + (α/θ)²). -/
theorem exponential_kernel_mean_square_step (al th : ℝ) (hal : 0 < al) (hth : 0 < th) :
    2 * (al ^ 3 + (al / (1 + al / th)) ^ 3) / (al + al / (1 + al / th)) = 2 * (al / (1 + al / th)) ^ 2 * (1 + al / th + (al / th) ^ 2) := by
  field_simp
  ring

end MomentsOfTheEnergyStepIn
